import Mathlib

/-!
# Stoichiometric fuel fraction from electron balance, in oxygen and in chlorine

A fuel and an oxidiser react completely to specified neutral products. The stoichiometric fuel fraction is the mole fraction of fuel in the undiluted pair at which both are used up together. The electrons given by the fuel then equal those taken by the oxidiser.

In the first theorem, a > 0 is the number of electrons one oxidiser molecule takes and b > 0 is the number one fuel molecule gives. The stoichiometric fuel fraction is a/(a + b).

In the second, v > 0 is the number of electrons one fuel molecule gives, assumed the same in oxygen and in chlorine. O₂ takes four electrons and Cl₂ takes two, so the stoichiometric fractions are 4/(4 + v) and 2/(2 + v). The oxygen value minus the chlorine value is gap, the error made by using the oxygen fraction for chlorine.
-/

open Real

namespace StoichiometricFuelFractionFromElectronBalance

/-- At the fuel fraction x = a/(a + b), the electrons given by the fuel equal those taken by the oxidiser, per molecule of the pair: x·b = (1 − x)·a. -/
theorem stoichiometric_fraction_balances_electrons (a b : ℝ) (ha : 0 < a) (hb : 0 < b) :
    a / (a + b) * b = (1 - a / (a + b)) * a := by
  field_simp
  ring

/-- For a fuel that gives v electrons per molecule with either oxidiser, the stoichiometric fuel fraction in oxygen exceeds that in chlorine by 2/(v + 6 + 8/v). -/
theorem oxygen_minus_chlorine_stoichiometric_fraction (v gap : ℝ) (hv : 0 < v) (egap : gap = 4 / (4 + v) - 2 / (2 + v)) :
    gap = 2 / (v + 6 + 8 / v) := by
  subst egap
  field_simp
  ring

end StoichiometricFuelFractionFromElectronBalance
